import Mathlib

/-!
# Subthreshold swing of an Al₂O₃/AlN/GaN transistor with interface states

The stack comprises gate, Al₂O₃ oxide, AlN barrier, GaN channel and a conductor at source potential. Interface states (plane 1, oxide/barrier) and a nondegenerate electron sheet (plane 2, channel top) equilibrate with the source. Fields depend only on depth, polarisation charges are fixed, and current is proportional to sheet density n. The swing is m·(kT/q)·ln 10, with swing factor m = msym + gsym·cn, or msym in subthreshold.

Capacitances per area are cd (oxide), cb (barrier), cs (plane 2 to lower conductor), ct (interface states) and cn = q²n/kT. Also ea=1/cd, eb=1/cb, es=1/cs and ell=ea+eb+es. The planes' potentials are w1, w2 per unit gate voltage without charges, and G11, G12 per unit sheet charge on plane 1 with both conductors grounded. For electrons at depth z below plane 2, p = cs·z/ε, with ε the channel permittivity.
-/

open Real

namespace SubthresholdSwingOfAnAlO

/-- The subthreshold swing factor msym = (1 + ct/cd)(1 + cs/cb) + cs/cd equals 1 + ct/cd + gsym·cs, where gsym = 1/cd + 1/cb + ct/(cd·cb). -/
theorem subthreshold_factor_linear_in_channel_side_capacitance (cd cb cs ct gsym msym : ℝ) (hcd : 0 < cd) (hcb : 0 < cb) (hcs : 0 < cs) (hct : 0 < ct)
    (egsym : gsym = 1 / cd + 1 / cb + ct / (cd * cb))
    (emsym : msym = (1 + ct / cd) * (1 + cs / cb) + cs / cd) :
    msym = 1 + ct / cd + gsym * cs := by
  subst emsym egsym
  ring

/-- The potentials that the gate alone produces on the two planes are in the same ratio as those that a sheet charge on plane 1 produces between grounded conductors: w2·G11 = w1·G12. -/
theorem gate_and_sheet_charge_potentials_proportional (cd cb cs ea eb es ell G11 G12 w1 w2 : ℝ) (hcd : 0 < cd) (hcb : 0 < cb) (hcs : 0 < cs)
    (eea : ea = 1 / cd) (eeb : eb = 1 / cb) (ees : es = 1 / cs) (eell : ell = ea + eb + es)
    (eG11 : G11 = ea * (eb + es) / ell) (eG12 : G12 = ea * es / ell)
    (ew1 : w1 = (eb + es) / ell) (ew2 : w2 = es / ell) :
    w2 * G11 = w1 * G12 := by
  subst ew2 ew1 eG12 eG11 eell ees eeb eea
  ring

/-- The expression for the swing factor obtained from electron number fluctuations, written with the inverse capacitances, equals the expression msym + gsym·cn obtained from Gauss's law. -/
theorem fluctuation_expression_eq_gauss_law_expression (cd cb cs ct cn ea eb es ell gsym msym : ℝ) (hcd : 0 < cd) (hcb : 0 < cb) (hcs : 0 < cs)
    (hct : 0 < ct) (hcn : 0 < cn) (eea : ea = 1 / cd) (eeb : eb = 1 / cb) (ees : es = 1 / cs)
    (eell : ell = ea + eb + es) (egsym : gsym = 1 / cd + 1 / cb + ct / (cd * cb))
    (emsym : msym = (1 + ct / cd) * (1 + cs / cb) + cs / cd) :
    ell / es + ct * ea * (eb + es) / es + cn * (ea + eb + ea * eb * ct) = msym + gsym * cn := by
  subst emsym egsym eell ees eeb eea
  field_simp
  ring

/-- Placing the electron sheet below plane 2, so that eb becomes eb + p·es and es becomes es − p·es, turns the expression for the subthreshold swing factor into msym/(1 − p), for positive p ≠ 1. -/
theorem subthreshold_factor_for_displaced_electron_sheet (cd cb cs ct p ea eb es msym : ℝ) (hcd : 0 < cd) (hcb : 0 < cb) (hcs : 0 < cs)
    (hct : 0 < ct) (hp : 0 < p) (hne : es - p * es ≠ 0) (hne1 : 1 - p ≠ 0)
    (eea : ea = 1 / cd) (eeb : eb = 1 / cb) (ees : es = 1 / cs)
    (emsym : msym = (1 + ct / cd) * (1 + cs / cb) + cs / cd) :
    (1 + ct / cd) * (1 + (eb + p * es) / (es - p * es)) + ea / (es - p * es) = msym / (1 - p) := by
  subst emsym ees eeb eea
  field_simp
  ring

/-- The subthreshold swing factor divided by the thick-channel factor 1 + ct/cd equals 1 + cs/cb + cs/(cd + ct). -/
theorem ratio_of_subthreshold_factor_to_thick_channel_factor (cd cb cs ct msym : ℝ) (hcd : 0 < cd) (hcb : 0 < cb) (hcs : 0 < cs) (hct : 0 < ct)
    (emsym : msym = (1 + ct / cd) * (1 + cs / cb) + cs / cd) :
    msym / (1 + ct / cd) = 1 + cs / cb + cs / (cd + ct) := by
  subst emsym
  field_simp

/-- The interface-state capacitance is recovered from the subthreshold swing factor and the oxide, barrier and channel-side capacitances as ct = (cd·msym − cs)/(1 + cs/cb) − cd. -/
theorem interface_capacitance_from_subthreshold_factor (cd cb cs ct msym : ℝ) (hcd : 0 < cd) (hcb : 0 < cb) (hcs : 0 < cs) (hct : 0 < ct)
    (emsym : msym = (1 + ct / cd) * (1 + cs / cb) + cs / cd) :
    (cd * msym - cs) / (1 + cs / cb) - cd = ct := by
  subst emsym
  field_simp
  ring

/-- The apparent interface-state capacitance cd·(msym − 1), which the thick-channel formula assigns to the swing factor msym, equals ct·(1 + cs/cb) + cs·(1 + cd/cb). -/
theorem apparent_interface_capacitance_from_thick_channel_formula (cd cb cs ct msym : ℝ) (hcd : 0 < cd) (hcb : 0 < cb) (hcs : 0 < cs) (hct : 0 < ct)
    (emsym : msym = (1 + ct / cd) * (1 + cs / cb) + cs / cd) :
    cd * (msym - 1) = ct * (1 + cs / cb) + cs * (1 + cd / cb) := by
  subst emsym
  field_simp
  ring

end SubthresholdSwingOfAnAlO
